import Mathlib

/-!
# Particle balance for WF₆ in a pumped chamber: constant and exponential release

WF₆ is released from a wafer into a stirred chamber of constant volume V and pumping speed S. There is no WF₆ in the gas at the start, and the pump is the only sink. The number n of molecules in the gas then obeys dn/dt = r − n/w, where r is the release rate and w = V/S. The variable y is the time t since release starts.

Two histories are assumed, each releasing N molecules in total: constant release, r = N/aa for a duration aa, and exponential release, r = (N/bb)·exp(−y/bb) with decay time bb. The symbol nu is the fraction n/N during constant release (y ≤ aa), and nn is the fraction n/N for exponential release. Both are proportional to the WF₆ partial pressure at constant temperature. Derivatives are taken with respect to y.
-/

open Real

namespace ParticleBalanceForWfInA

/-- For positive y, w and aa, the rising curve nu = (w/aa)·(1 − exp(−y/w)) has time derivative 1/aa − nu/w. It thus satisfies the particle balance, divided by N, with the constant release rate N/aa. -/
theorem constant_release_rise_satisfies_balance (y w aa nu : ℝ) (hy : 0 < y) (hw : 0 < w) (haa : 0 < aa)
    (enu : nu = w / aa * (1 - exp ((-y) / w))) :
    deriv (fun y ↦ w / aa * (1 - exp ((-y) / w))) y = 1 / aa - nu / w := by
  subst enu
  have hder : HasDerivAt (fun y ↦ w / aa * (1 - exp ((-y) / w))) _ y :=
    (((hasDerivAt_id' _).fun_neg.div_const w).exp.const_sub 1).const_mul (w / aa)
  rw [hder.deriv]
  field_simp
  ring

/-- For positive y, w and bb with bb ≠ w, the curve nn = (w/(bb − w))·(exp(−y/bb) − exp(−y/w)) has time derivative exp(−y/bb)/bb − nn/w. It thus satisfies the particle balance, divided by N, for exponential release. -/
theorem exponential_release_curve_satisfies_balance (y w bb nn : ℝ) (hy : 0 < y) (hw : 0 < w) (hbb : 0 < bb) (hne : bb - w ≠ 0)
    (enn : nn = w / (bb - w) * (exp ((-y) / bb) - exp ((-y) / w))) :
    deriv (fun y ↦ w / (bb - w) * (exp ((-y) / bb) - exp ((-y) / w))) y = exp ((-y) / bb) / bb - nn / w := by
  subst enn
  have hder : HasDerivAt (fun y ↦ w / (bb - w) * (exp ((-y) / bb) - exp ((-y) / w))) _ y :=
    (((hasDerivAt_id' _).fun_neg.div_const bb).exp.fun_sub ((hasDerivAt_id' _).fun_neg.div_const w).exp).const_mul (w / (bb - w))
  rw [hder.deriv]
  field_simp
  ring

end ParticleBalanceForWfInA
